import Mathlib

/-!
# Buckling of a clamped ribbon into a shallow arch: slope and midline compression

A thin, linearly elastic ribbon of thickness t and modulus Y is clamped at x = ±b, where x runs along the substrate. Its stress-free length exceeds the span 2b by q, and it buckles into a shallow arch w(x) = (A/2)(1 + cos(πx/b)) of height A, with peak bending strain π²tA/(4b²). Per unit width, the bending stiffness is B = Yt³/12 and the horizontal thrust is π²B/b². For an inextensible midline the height is Aq = (2/π)√(2bq). If the midline can be compressed, the arch stores a length g and the remainder q − g is taken up by uniform compression; the energy per unit width is then Yt(q − g)²/(4b) + π²Bg/b². The ribbon buckles once q exceeds the threshold qcs = π²t²/(6b), and its midline then has compressive strain qcs/(2b). These expressions are taken as given.
-/

open Real

namespace BucklingOfAClampedRibbonInto

/-- The cosine arch of height A has slope −(πA/(2b)) sin(πx/b). -/
theorem slope_of_cosine_arch (x b A : ℝ) (hb : 0 < b) (hA : 0 < A) :
    deriv (fun x ↦ A / 2 * (1 + cos (π * x / b))) x = (-π) * A / (2 * b) * sin (π * x / b) := by
  have hder : HasDerivAt (fun x ↦ A / 2 * (1 + cos (π * x / b))) _ x :=
    ((((hasDerivAt_id' _).const_mul π).div_const b).cos.const_add 1).const_mul (A / 2)
  rw [hder.deriv]
  ring

/-- The derivative of the compression plus bending energy with respect to the stored length g vanishes at g = q − qcs. -/
theorem total_energy_stationary_at_excess_length_minus_threshold (b q t Y qcs : ℝ) (hb : 0 < b) (hq : 0 < q) (ht : 0 < t) (hY : 0 < Y)
    (eqcs : qcs = π ^ 2 * t ^ 2 / (6 * b)) :
    deriv (fun g ↦ Y * t / (4 * b) * (q - g) ^ 2 + π ^ 2 * (Y * t ^ 3 / 12) * g / b ^ 2) (q - qcs) = 0 := by
  subst eqcs
  have hder : HasDerivAt (fun g ↦ Y * t / (4 * b) * (q - g) ^ 2 + π ^ 2 * (Y * t ^ 3 / 12) * g / b ^ 2) _ (q - π ^ 2 * t ^ 2 / (6 * b)) :=
    ((((hasDerivAt_id' _).const_sub q).fun_pow 2).const_mul (Y * t / (4 * b))).fun_add (((hasDerivAt_id' _).const_mul (π ^ 2 * (Y * t ^ 3 / 12))).div_const (b ^ 2))
  rw [hder.deriv]
  ring

/-- The compressive midline strain qcs/(2b) equals the thrust π²B/b² divided by the axial stiffness Yt. -/
theorem midline_strain_eq_thrust_over_axial_stiffness (b t Y qcs : ℝ) (hb : 0 < b) (ht : 0 < t) (hY : 0 < Y)
    (eqcs : qcs = π ^ 2 * t ^ 2 / (6 * b)) :
    qcs / (2 * b) = π ^ 2 * (Y * t ^ 3 / 12) / b ^ 2 / (Y * t) := by
  subst eqcs
  field_simp
  ring

/-- The quantity 8b(q − qcs)/π², which for q above the threshold is the squared height of the extensible arch, equals Aq² − 4t²/3. -/
theorem extensible_height_squared_in_terms_of_inextensible_height (b q t Aq qcs : ℝ) (hb : 0 < b) (hq : 0 < q) (ht : 0 < t)
    (eAq : Aq = 2 / π * √(2 * b * q)) (eqcs : qcs = π ^ 2 * t ^ 2 / (6 * b)) :
    8 * b * (q - qcs) / π ^ 2 = Aq ^ 2 - 4 * t ^ 2 / 3 := by
  subst eqcs eAq
  field_simp
  rw [Real.sq_sqrt (by positivity)]
  ring

/-- The compressive midline strain qcs/(2b) divided by the peak bending strain of an arch of height A equals t/(3A). -/
theorem ratio_of_midline_strain_to_peak_bending_strain (b A t qcs : ℝ) (hb : 0 < b) (hA : 0 < A) (ht : 0 < t)
    (eqcs : qcs = π ^ 2 * t ^ 2 / (6 * b)) :
    qcs / (2 * b) / (π ^ 2 * t * A / (4 * b ^ 2)) = t / (3 * A) := by
  subst eqcs
  field_simp
  ring

/-- The ratio of the buckling threshold qcs to the excess length q equals (4/3)(t/Aq)², where Aq is the height of the inextensible arch. -/
theorem threshold_as_fraction_of_excess_length (b q t Aq qcs : ℝ) (hb : 0 < b) (hq : 0 < q) (ht : 0 < t)
    (eAq : Aq = 2 / π * √(2 * b * q)) (eqcs : qcs = π ^ 2 * t ^ 2 / (6 * b)) :
    qcs / q = 4 * t ^ 2 / (3 * Aq ^ 2) := by
  subst eqcs eAq
  field_simp
  rw [Real.sq_sqrt (by positivity)]
  ring

end BucklingOfAClampedRibbonInto
